import Mathlib

/-!
# Charge transfer across an undoped AlGaN barrier on GaN

An undoped AlGaN barrier of thickness d lies on GaN. Fixed polarisation charges per area −s and +s sit at its free surface and at the interface with GaN. There are no dopants or gap states, so n electrons per area at the interface leave n holes per area at the surface. Both gases are treated as thin sheets at their band edges, without kinetic or confinement energy.

q is the elementary charge and ep the absolute permittivity of the barrier, with ep = e0·(1 + chi), where e0 is the vacuum permittivity and chi the barrier's susceptibility. G is the zero-field energy cost of moving one electron from the barrier valence edge to the GaN conduction edge. nst is the value of n at which the energy per area is stationary.
-/

open Real

namespace ChargeTransferAcrossAnUndopedAlgan

/-- For sheet charges −(s − q·n) at the surface and +(s − q·n) at the interface, the summed sheet potentials give an electrostatic potential that is higher at the interface than at the surface by (s − q·n)·d/ep. -/
theorem potential_difference_between_interface_and_surface (q s ep d n : ℝ) (hq : 0 < q) (hs : 0 < s) (hep : 0 < ep) (hd : 0 < d) (hn : 0 < n) :
    (s - q * n) * (|d| - |d - d|) / (2 * ep) - (s - q * n) * (|0| - |0 - d|) / (2 * ep) = (s - q * n) * d / ep := by
  grind

/-- With the induced polarisation chi·(s − q·n)/(1 + chi), the field energy, the elastic energy of the polarisation and the transfer cost add up to d·(s − q·n)²/(2·e0·(1 + chi)) + n·G per area. -/
theorem energy_with_linear_induced_polarisation (q s e0 chi d n G : ℝ) (hq : 0 < q) (hs : 0 < s) (he0 : 0 < e0) (hchi : 0 < chi)
    (hd : 0 < d) (hn : 0 < n) (hG : 0 < G) :
    d * ((s - q * n - chi * (s - q * n) / (1 + chi)) ^ 2 / (2 * e0) + (chi * (s - q * n) / (1 + chi)) ^ 2 / (2 * e0 * chi)) + n * G = d * (s - q * n) ^ 2 / (2 * e0 * (1 + chi)) + n * G := by
  field_simp
  ring

/-- The derivative of the energy per area with respect to the transferred density n is G − q·d·(s − q·n)/ep. -/
theorem deriv_energy_wrt_transferred_density (q s ep d n G : ℝ) (hq : 0 < q) (hs : 0 < s) (hep : 0 < ep) (hd : 0 < d) (hn : 0 < n)
    (hG : 0 < G) :
    deriv (fun n ↦ d * (s - q * n) ^ 2 / (2 * ep) + n * G) n = G - q * d * (s - q * n) / ep := by
  have hder : HasDerivAt (fun n ↦ d * (s - q * n) ^ 2 / (2 * ep) + n * G) _ n :=
    ((((((hasDerivAt_id' _).const_mul q).const_sub s).fun_pow 2).const_mul d).div_const (2 * ep)).fun_add ((hasDerivAt_id' _).mul_const G)
  rw [hder.deriv]
  ring

/-- The energy per area of the carrier-free state minus that at the density nst = s/q − ep·G/(q²·d) equals q²·d·nst²/(2·ep). -/
theorem energy_difference_carrier_free_and_stationary (q s ep d G nst : ℝ) (hq : 0 < q) (hs : 0 < s) (hep : 0 < ep) (hd : 0 < d) (hG : 0 < G)
    (enst : nst = s / q - ep * G / (q ^ 2 * d)) :
    d * (s - q * 0) ^ 2 / (2 * ep) + 0 * G - (d * (s - q * nst) ^ 2 / (2 * ep) + nst * G) = q ^ 2 * d * nst ^ 2 / (2 * ep) := by
  subst enst
  field_simp
  ring

end ChargeTransferAcrossAnUndopedAlgan
